import Mathlib

/-!
# Relaxation resonance and low-frequency intensity noise of a single-mode laser

A single-mode class B laser is described by rate equations for photon number and carrier number N, linearised about the steady state. There pp is the mean photon number, rs the rate of spontaneous emission into the mode and tp the photon lifetime. The net gain rate G, which excludes cavity loss, has the steady value 1/tp − rs/pp; ac is ∂G/∂N and kap is −∂G/∂P, with P the photon number. 1/tt is the derivative with respect to N of the carrier recombination rate outside stimulated emission.

Well below the relaxation resonance ω_R (an angular frequency), the one-sided relative intensity noise is taken as 4·rs·(w² + gn²)/(pp·ω_R⁴), where w is the angular frequency of the noise and gn the carrier damping rate. With a small spontaneous-emission term dropped, ω_R² = cc·pp, with cc independent of pp.
-/

open Real

namespace RelaxationResonanceAndLowFrequencyIntensity

/-- The squared relaxation resonance, formed from the coefficients of the linearised rate equations with the steady-state gain inserted, equals pp·(ac/tp + kap/tt) + rs/(tt·pp). -/
theorem relaxation_resonance_sq_eq (pp rs ac kap tt tp : ℝ) (hpp : 0 < pp) (hrs : 0 < rs) (hac : 0 < ac) (hkap : 0 < kap)
    (htt : 0 < tt) (htp : 0 < tp) :
    ac * pp * (1 / tp - rs / pp - kap * pp) + (1 / tt + ac * pp) * (kap * pp + rs / pp) = pp * (ac / tp + kap / tt) + rs / (tt * pp) := by
  ring

/-- The low-frequency form of the relative intensity noise, with ω_R² = cc·pp, has logarithmic slope −3 in the photon number when the noise frequency, the carrier damping rate and the spontaneous emission rate are held fixed. -/
theorem low_frequency_rin_log_slope_eq_neg_three (pp rs gn w cc : ℝ) (hpp : 0 < pp) (hrs : 0 < rs) (hgn : 0 < gn) (hw : 0 < w)
    (hcc : 0 < cc) :
    pp * deriv (fun pp ↦ log (4 * rs * (w ^ 2 + gn ^ 2) / (pp * (cc * pp) ^ 2))) pp = -3 := by
  have hder : HasDerivAt (fun pp ↦ log (4 * rs * (w ^ 2 + gn ^ 2) / (pp * (cc * pp) ^ 2))) _ pp :=
    ((hasDerivAt_const _ (4 * rs * (w ^ 2 + gn ^ 2))).fun_div ((hasDerivAt_id' _).fun_mul (((hasDerivAt_id' _).const_mul cc).fun_pow 2)) (by positivity)).log (by positivity)
  rw [hder.deriv]
  field_simp
  ring

end RelaxationResonanceAndLowFrequencyIntensity
